import Mathlib

/-!
# Thermodynamic functions of the Varshni band gap

In an intrinsic semiconductor at fixed pressure and temperature t, an electron is moved from the valence band edge to the conduction band edge, leaving a hole with which it does not interact. The gap Gt is the Gibbs energy of this process and follows the Varshni formula Gt = en − al·t²/(t + be), with constants al, be and en, the gap at zero temperature. St, Ht and Ct are the accompanying changes of entropy, enthalpy and heat capacity per pair. k is the Boltzmann constant and x = 1/(k·t). lnR is the logarithm of the isobaric partition function with the pair over that without it. v1 and v2 are the enthalpy values of two microstates, and m1 is their mean with weights exp(−x·v1) and exp(−x·v2). The carriers are non-degenerate, so their squared concentration is the product of the effective densities of states times exp(−Gt/(k·t)).
-/

open Real

namespace ThermodynamicFunctionsOfTheVarshniBand

/-- The negative temperature derivative of the Varshni gap is the pair entropy St = al·t·(t + 2·be)/(t + be)². -/
theorem neg_deriv_gap_eq_entropy (t al be en St : ℝ) (ht : 0 < t) (hal : 0 < al) (hbe : 0 < be) (hen : 0 < en)
    (eSt : St = al * t * (t + 2 * be) / (t + be) ^ 2) :
    -deriv (fun t ↦ en - al * t ^ 2 / (t + be)) t = St := by
  subst eSt
  have hder : HasDerivAt (fun t ↦ en - al * t ^ 2 / (t + be)) _ t :=
    ((((hasDerivAt_id' _).fun_pow 2).const_mul al).fun_div ((hasDerivAt_id' _).add_const be) (by positivity)).const_sub en
  rw [hder.deriv]
  ring

/-- The gap plus temperature times the pair entropy equals the pair enthalpy Ht = en + al·be·t²/(t + be)². -/
theorem gap_add_temp_mul_entropy_eq_enthalpy (t al be en Gt Ht St : ℝ) (ht : 0 < t) (hal : 0 < al) (hbe : 0 < be) (hen : 0 < en)
    (eGt : Gt = en - al * t ^ 2 / (t + be)) (eHt : Ht = en + al * be * t ^ 2 / (t + be) ^ 2)
    (eSt : St = al * t * (t + 2 * be) / (t + be) ^ 2) :
    Gt + t * St = Ht := by
  subst eSt eHt eGt
  field_simp
  ring

/-- The temperature derivative of the pair enthalpy is the heat capacity change Ct = 2·al·be²·t/(t + be)³. -/
theorem deriv_enthalpy_eq_heat_capacity (t al be en Ct : ℝ) (ht : 0 < t) (hal : 0 < al) (hbe : 0 < be) (hen : 0 < en)
    (eCt : Ct = 2 * al * be ^ 2 * t / (t + be) ^ 3) :
    deriv (fun t ↦ en + al * be * t ^ 2 / (t + be) ^ 2) t = Ct := by
  subst eCt
  have hder : HasDerivAt (fun t ↦ en + al * be * t ^ 2 / (t + be) ^ 2) _ t :=
    ((((hasDerivAt_id' _).fun_pow 2).const_mul (al * be)).fun_div (((hasDerivAt_id' _).add_const be).fun_pow 2) (by positivity)).const_add en
  rw [hder.deriv]
  field_simp
  ring

/-- Temperature times the temperature derivative of the pair entropy equals the heat capacity change Ct. -/
theorem temp_mul_deriv_entropy_eq_heat_capacity (t al be Ct : ℝ) (ht : 0 < t) (hal : 0 < al) (hbe : 0 < be)
    (eCt : Ct = 2 * al * be ^ 2 * t / (t + be) ^ 3) :
    t * deriv (fun t ↦ al * t * (t + 2 * be) / (t + be) ^ 2) t = Ct := by
  subst eCt
  have hder : HasDerivAt (fun t ↦ al * t * (t + 2 * be) / (t + be) ^ 2) _ t :=
    (((hasDerivAt_id' _).const_mul al).fun_mul ((hasDerivAt_id' _).add_const (2 * be))).fun_div (((hasDerivAt_id' _).add_const be).fun_pow 2) (by positivity)
  rw [hder.deriv]
  field_simp
  ring

/-- For two microstates, the negative derivative of the logarithm of the partition function with respect to x is the mean enthalpy m1. -/
theorem neg_deriv_log_partition_eq_mean_two_states (x v1 v2 m1 : ℝ) (hx : 0 < x) (hv1 : 0 < v1) (hv2 : 0 < v2)
    (em1 : m1 = (v1 * exp ((-x) * v1) + v2 * exp ((-x) * v2)) / (exp ((-x) * v1) + exp ((-x) * v2))) :
    -deriv (fun x ↦ log (exp ((-x) * v1) + exp ((-x) * v2))) x = m1 := by
  subst em1
  have hder : HasDerivAt (fun x ↦ log (exp ((-x) * v1) + exp ((-x) * v2))) _ x :=
    (((hasDerivAt_id' _).fun_neg.mul_const v1).exp.fun_add ((hasDerivAt_id' _).fun_neg.mul_const v2).exp).log (by positivity)
  rw [hder.deriv]
  ring

/-- The expression −x·en + (al/k)/(1 + k·be·x) for lnR equals −x times the Varshni gap at temperature 1/(k·x). -/
theorem log_partition_ratio_eq_neg_x_mul_gap (al be en k x lnR : ℝ) (hal : 0 < al) (hbe : 0 < be) (hen : 0 < en) (hk : 0 < k)
    (hx : 0 < x) (elnR : lnR = (-x) * en + al / k / (1 + k * be * x)) :
    lnR = (-x) * (en - al * (1 / (k * x)) ^ 2 / (1 / (k * x) + be)) := by
  subst elnR
  field_simp
  ring

/-- The negative derivative of lnR with respect to x is the pair enthalpy at temperature 1/(k·x). -/
theorem neg_deriv_log_partition_ratio_eq_enthalpy (al be en k x : ℝ) (hal : 0 < al) (hbe : 0 < be) (hen : 0 < en) (hk : 0 < k) (hx : 0 < x) :
    -deriv (fun x ↦ (-x) * en + al / k / (1 + k * be * x)) x = en + al * be * (1 / (k * x)) ^ 2 / (1 / (k * x) + be) ^ 2 := by
  have hder : HasDerivAt (fun x ↦ (-x) * en + al / k / (1 + k * be * x)) _ x :=
    ((hasDerivAt_id' _).fun_neg.mul_const en).fun_add ((hasDerivAt_const _ (al / k)).fun_div (((hasDerivAt_id' _).const_mul (k * be)).const_add 1) (by positivity))
  rw [hder.deriv]
  field_simp
  ring

/-- The temperature derivative of the heat capacity change is 2·al·be²·(be − 2·t)/(t + be)⁴. -/
theorem deriv_heat_capacity (t al be : ℝ) (ht : 0 < t) (hal : 0 < al) (hbe : 0 < be) :
    deriv (fun t ↦ 2 * al * be ^ 2 * t / (t + be) ^ 3) t = 2 * al * be ^ 2 * (be - 2 * t) / (t + be) ^ 4 := by
  have hder : HasDerivAt (fun t ↦ 2 * al * be ^ 2 * t / (t + be) ^ 3) _ t :=
    ((hasDerivAt_id' _).const_mul (2 * al * be ^ 2)).fun_div (((hasDerivAt_id' _).add_const be).fun_pow 3) (by positivity)
  rw [hder.deriv]
  field_simp
  ring

/-- At the temperature be/2 the heat capacity change is 8·al/27. -/
theorem heat_capacity_at_half_be (al be : ℝ) (hal : 0 < al) (hbe : 0 < be) :
    2 * al * be ^ 2 * (be / 2) / (be / 2 + be) ^ 3 = 8 * al / 27 := by
  field_simp
  ring

/-- The Varshni gap equals the linear function en + al·be − al·t minus the remainder al·be²/(t + be). -/
theorem gap_eq_linear_part_sub_remainder (t al be en Gt : ℝ) (ht : 0 < t) (hal : 0 < al) (hbe : 0 < be) (hen : 0 < en)
    (eGt : Gt = en - al * t ^ 2 / (t + be)) :
    Gt = en + al * be - al * t - al * be ^ 2 / (t + be) := by
  subst eGt
  field_simp
  ring

/-- The logarithm of the ratio of the carrier concentration to that for a constant gap en with the same densities of states, (en − Gt)/(2·k·t), is smaller than al/(2·k) by al·be/(2·k·(t + be)). -/
theorem log_concentration_gain_shortfall (t al be en k Gt : ℝ) (ht : 0 < t) (hal : 0 < al) (hbe : 0 < be) (hen : 0 < en)
    (hk : 0 < k) (eGt : Gt = en - al * t ^ 2 / (t + be)) :
    al / (2 * k) - (en - Gt) / (2 * k * t) = al * be / (2 * k * (t + be)) := by
  subst eGt
  field_simp
  ring

/-- If the product of the effective densities of states is proportional to t³, the negative slope of the logarithm of the squared carrier concentration against 1/(k·t) is Ht + 3·k·t. The slope is written here through the temperature derivative, multiplied by k·t². -/
theorem neg_arrhenius_slope_eq_enthalpy_add_three_k_temp (t al be en k Ht : ℝ) (ht : 0 < t) (hal : 0 < al) (hbe : 0 < be) (hen : 0 < en)
    (hk : 0 < k) (eHt : Ht = en + al * be * t ^ 2 / (t + be) ^ 2) :
    k * t ^ 2 * deriv (fun t ↦ 3 * log t - (en - al * t ^ 2 / (t + be)) / (k * t)) t = Ht + 3 * k * t := by
  subst eHt
  have hder : HasDerivAt (fun t ↦ 3 * log t - (en - al * t ^ 2 / (t + be)) / (k * t)) _ t :=
    (((hasDerivAt_id' _).log (by positivity)).const_mul 3).fun_sub ((((((hasDerivAt_id' _).fun_pow 2).const_mul al).fun_div ((hasDerivAt_id' _).add_const be) (by positivity)).const_sub en).fun_div ((hasDerivAt_id' _).const_mul k) (by positivity))
  rw [hder.deriv]
  field_simp
  ring

end ThermodynamicFunctionsOfTheVarshniBand
